import Mathlib

/-!
# Edge energy and the nucleation barrier of a coherent pyramidal island

A coherent, strained square pyramid of fixed facet slope grows from a wetting layer. At volume V its energy is E = cv·V^(1/3) + av·V^(2/3) − bv·V. The first term is the edge energy (a constant energy per unit length), the second the extra surface energy, and bv is the elastic energy released per unit volume.

Without edge energy, the maximum lies at V₀ = (2av/(3bv))³ and has height E₀ = 4av³/(27bv²), the nucleation barrier. To first order in cv, the edges add E₁ = cv·V₀^(1/3) = 2av·cv/(3bv).

With δ = E₁/E₀ and y = (V/V₀)^(1/3), the scaled energy is E/E₀ = δy + 3y² − 2y³. For δ > −3/2 its stationary points are y = (1 ± s)/2, where s = √(1 + 2δ/3). The symbol dl is the magnitude of δ: δ = dl for positive edge energy and δ = −dl for negative edge energy.
-/

open Real

namespace EdgeEnergyAndTheNucleationBarrier

/-- Half the elastic energy released at the critical volume, bv·V₀/2, equals 4av³/(27bv²), the barrier E₀ without edge energy. -/
theorem half_elastic_relaxation_eq_barrier_without_edges (av bv : ℝ) (hav : 0 < av) (hbv : 0 < bv) :
    bv * (2 * av / (3 * bv)) ^ 3 / 2 = 4 * av ^ 3 / (27 * bv ^ 2) := by
  field_simp
  ring

/-- For positive edge energy, the ratio of the first correction E₁ = 2av·cv/(3bv) to the barrier E₀ = 4av³/(27bv²) is 9bv·cv/(2av²). -/
theorem relative_first_order_edge_correction (av bv cv : ℝ) (hav : 0 < av) (hbv : 0 < bv) (hcv : 0 < cv) :
    2 * av * cv / (3 * bv) / (4 * av ^ 3 / (27 * bv ^ 2)) = 9 * bv * cv / (2 * av ^ 2) := by
  field_simp
  ring

/-- For δ = dl > 0 and s = √(1 + 2dl/3), the scaled energy δy + 3y² − 2y³ at y = (1 + s)/2, the position of the maximum, equals (1 + s)²(2s − 1)/4. -/
theorem scaled_barrier_for_positive_edge_energy (dl : ℝ) (hdl : 0 < dl) :
    dl * ((1 + √(1 + 2 * dl / 3)) / 2) + 3 * ((1 + √(1 + 2 * dl / 3)) / 2) ^ 2 - 2 * ((1 + √(1 + 2 * dl / 3)) / 2) ^ 3 = (1 + √(1 + 2 * dl / 3)) ^ 2 * (2 * √(1 + 2 * dl / 3) - 1) / 4 := by
  grind

/-- For δ = −dl with 0 < dl < 3/2 and s = √(1 − 2dl/3), the scaled energy at the maximum y = (1 + s)/2 minus that at the local minimum y = (1 − s)/2 equals s³. -/
theorem scaled_barrier_from_local_minimum_for_negative_edge_energy (dl : ℝ) (hdl : 0 < dl) :
    (-dl) * ((1 + √(1 - 2 * dl / 3)) / 2) + 3 * ((1 + √(1 - 2 * dl / 3)) / 2) ^ 2 - 2 * ((1 + √(1 - 2 * dl / 3)) / 2) ^ 3 - ((-dl) * ((1 - √(1 - 2 * dl / 3)) / 2) + 3 * ((1 - √(1 - 2 * dl / 3)) / 2) ^ 2 - 2 * ((1 - √(1 - 2 * dl / 3)) / 2) ^ 3) = (√(1 - 2 * dl / 3)) ^ 3 := by
  grind

end EdgeEnergyAndTheNucleationBarrier
